import Mathlib

/-!
# Energy and inverse-square moment of a hydrogen-like atom with a core term

An electron moves in a Coulomb potential with an inverse-square core term. In scaled units (length a₀/Z, energy Z² hartree) the radial potential is V(x) = λ(λ+1)/(2x²) − 1/x, where the index λ equals the angular momentum l without a core. Put Λ = λ+½ and w = nᵣ+½, with nᵣ the number of radial nodes. The energy ε = −1/(2(w+Λ)²) and the moment ⟨x⁻²⟩ = 1/((w+Λ)³Λ) are taken as given. The radial distribution is narrow for Λ≫w and broad for w≫Λ.

In the theorems, Ls is Λ, and ns is nᵣ+1, the principal quantum number of an s state. The variable y is w in the narrow regime and Λ in the broad one. In the energy derivative q is λ; in the potential's value q is x₀ = λ(λ+1), the position of the minimum.
-/

open Real

namespace EnergyAndInverseSquareMomentOf

/-- For λ = q > 0 and fixed w > 0, the derivative of the energy −1/(2(w+λ+½)²) with respect to λ is 1/(w+λ+½)³. -/
theorem energy_deriv_wrt_angular_index (q w : ℝ) (hq : 0 < q) (hw : 0 < w) :
    deriv (fun q ↦ (-1) / (2 * (w + q + 1 / 2) ^ 2)) q = 1 / (w + q + 1 / 2) ^ 3 := by
  have hder : HasDerivAt (fun q ↦ (-1) / (2 * (w + q + 1 / 2) ^ 2)) _ q :=
    (hasDerivAt_const _ (-1)).fun_div (((((hasDerivAt_id' _).const_add w).add_const (1 / 2)).fun_pow 2).const_mul 2) (by positivity)
  rw [hder.deriv]
  field_simp
  ring

/-- For an s state without a core, where Λ = √(¼+0) and w+Λ = ns+Λ−½, the expression for ⟨x⁻²⟩ equals 2/ns³. -/
theorem inverse_square_moment_of_coreless_s_state (ns : ℝ) (hns : 0 < ns) (hne : (ns + √(1 / 4 + 0) - 1 / 2) ^ 3 * √(1 / 4 + 0) ≠ 0) :
    1 / ((ns + √(1 / 4 + 0) - 1 / 2) ^ 3 * √(1 / 4 + 0)) = 2 / ns ^ 3 := by
  ring

/-- At fixed Λ > 0, the derivative of the energy −1/(2(Λ+w)²) with respect to w at w = 0 is 1/Λ³. -/
theorem narrow_regime_energy_first_order_coefficient (Ls : ℝ) (hLs : 0 < Ls) (hne : 2 * (Ls + 0) ^ 2 ≠ 0) :
    deriv (fun y ↦ (-1) / (2 * (Ls + y) ^ 2)) 0 = 1 / Ls ^ 3 := by
  have hder : HasDerivAt (fun y ↦ (-1) / (2 * (Ls + y) ^ 2)) _ 0 :=
    (hasDerivAt_const _ (-1)).fun_div ((((hasDerivAt_id' _).const_add Ls).fun_pow 2).const_mul 2) (by positivity)
  rw [hder.deriv]
  field_simp
  ring

/-- At fixed Λ > 0, the derivative of ⟨x⁻²⟩ = 1/((Λ+w)³Λ) with respect to w at w = 0 is −3/Λ⁵. -/
theorem narrow_regime_inverse_square_moment_first_order_coefficient (Ls : ℝ) (hLs : 0 < Ls) (hne : (Ls + 0) ^ 3 * Ls ≠ 0) :
    deriv (fun y ↦ 1 / ((Ls + y) ^ 3 * Ls)) 0 = (-3) / Ls ^ 5 := by
  have hder : HasDerivAt (fun y ↦ 1 / ((Ls + y) ^ 3 * Ls)) _ 0 :=
    (hasDerivAt_const _ 1).fun_div ((((hasDerivAt_id' _).const_add Ls).fun_pow 3).mul_const Ls) (by positivity)
  rw [hder.deriv]
  field_simp
  ring

/-- At the radius x₀ = λ(λ+1) = q > 0, the radial potential has the value −1/(2x₀). -/
theorem potential_value_at_well_bottom (q : ℝ) (hq : 0 < q) :
    q / (2 * q ^ 2) - 1 / q = (-1) / (2 * q) := by
  field_simp
  ring

/-- At fixed w > 0, the derivative of the product Λ⟨x⁻²⟩ = 1/(w+Λ)³ with respect to Λ at Λ = 0 is −3/w⁴. -/
theorem broad_regime_rescaled_moment_first_order_coefficient (w : ℝ) (hw : 0 < w) (hne : (w + 0) ^ 3 ≠ 0) :
    deriv (fun y ↦ 1 / (w + y) ^ 3) 0 = (-3) / w ^ 4 := by
  have hder : HasDerivAt (fun y ↦ 1 / (w + y) ^ 3) _ 0 :=
    (hasDerivAt_const _ 1).fun_div (((hasDerivAt_id' _).const_add w).fun_pow 3) (by positivity)
  rw [hder.deriv]
  field_simp
  ring

end EnergyAndInverseSquareMomentOf
